import Mathlib

/-!
# Charge and on-current of a ballistic transistor with one subband

At the barrier top of a ballistic transistor at zero temperature, only forward-moving states of one parabolic, spin-degenerate subband are filled. Here qs is the elementary charge, gs the valley degeneracy, ms the effective mass, hb = ħ, kf the Fermi wavenumber and Ef the Fermi energy above the subband edge. A wide sheet's charge per area, Q = qs·gs·kf²/(4π), and current per width, J = qs·gs·hb·kf³/(3π²·ms), are taken as given. Vs is the gate overdrive; Cgs and Cqs are the gate and quantum capacitances per area.

In a hard-wall strip of width Ws, transverse mode j is filled up to wavenumber k = π√Sb/Ws, where Sb = (kf·Ws/π)² − j². Its charge per length, qs·gs·k/π, and current, qs·gs·hb·k²/(2π·ms), are also taken as given. Qs is the strip's charge per area when only one mode is occupied.
-/

open Real

namespace ChargeAndOnCurrentOfA

/-- The sheet's current per width divided by its charge per area, the mean injection velocity, equals 4·hb·kf/(3π·ms). -/
theorem injection_velocity_of_sheet (kf ms hb qs gs : ℝ) (hkf : 0 < kf) (hms : 0 < ms) (hhb : 0 < hb) (hqs : 0 < qs)
    (hgs : 0 < gs) :
    qs * gs * hb * kf ^ 3 / (3 * π ^ 2 * ms) / (qs * gs * kf ^ 2 / (4 * π)) = 4 * hb * kf / (3 * π * ms) := by
  field_simp

/-- With kf² = 2·ms·Ef/hb² in the sheet charge Q, the quantum capacitance qs·dQ/dEf equals qs²·gs·ms/(2π·hb²), independent of Ef. -/
theorem quantum_capacitance_of_forward_states (ms hb qs gs Ef : ℝ) (hms : 0 < ms) (hhb : 0 < hb) (hqs : 0 < qs) (hgs : 0 < gs)
    (hEf : 0 < Ef) :
    qs * deriv (fun Ef ↦ qs * gs * (2 * ms * Ef / hb ^ 2) / (4 * π)) Ef = qs ^ 2 * gs * ms / (2 * π * hb ^ 2) := by
  have hder : HasDerivAt (fun Ef ↦ qs * gs * (2 * ms * Ef / hb ^ 2) / (4 * π)) _ Ef :=
    ((((hasDerivAt_id' _).const_mul (2 * ms)).div_const (hb ^ 2)).const_mul (qs * gs)).div_const (4 * π)
  rw [hder.deriv]
  ring

/-- The charge Q = Vs/(1/Cgs + 1/Cqs), the overdrive times the series capacitance, satisfies the gate equation Q/Cqs + Q/Cgs = Vs. -/
theorem series_capacitance_charge_solves_gate_equation (Vs Cgs Cqs : ℝ) (hVs : 0 < Vs) (hCgs : 0 < Cgs) (hCqs : 0 < Cqs) :
    Vs / (1 / Cgs + 1 / Cqs) / Cqs + Vs / (1 / Cgs + 1 / Cqs) / Cgs = Vs := by
  field_simp
  ring

/-- For a mode filled up to k = π√Sb/Ws, the current divided by the strip width equals π·qs·gs·hb·Sb/(2·ms·Ws³). -/
theorem current_per_width_of_one_transverse_mode (ms hb qs gs Ws Sb : ℝ) (hms : 0 < ms) (hhb : 0 < hb) (hqs : 0 < qs) (hgs : 0 < gs)
    (hWs : 0 < Ws) (hSb : 0 < Sb) :
    qs * gs * hb * (π * √Sb / Ws) ^ 2 / (2 * π * ms * Ws) = π * qs * gs * hb * Sb / (2 * ms * Ws ^ 3) := by
  grind

/-- For a single occupied mode, filled up to k = π·Qs·Ws/(qs·gs), the current per width equals π·hb·Ws·Qs²/(2·ms·qs·gs), a square law in the charge per area. -/
theorem single_mode_current_quadratic_in_charge (ms hb qs gs Qs Ws : ℝ) (hms : 0 < ms) (hhb : 0 < hb) (hqs : 0 < qs) (hgs : 0 < gs)
    (hQs : 0 < Qs) (hWs : 0 < Ws) :
    qs * gs * hb * (π * Qs * Ws / (qs * gs)) ^ 2 / (2 * π * ms * Ws) = π * hb * Ws * Qs ^ 2 / (2 * ms * qs * gs) := by
  field_simp

end ChargeAndOnCurrentOfA
